import Mathlib

/-!
# Vacancy charge states in Si–Ge interdiffusion: logarithmic sensitivities

In donor-doped Si₁₋ₓGeₓ at fixed temperature and mean composition, interdiffusion is assumed to proceed through dilute vacancies V⁰, V⁻ and V²⁻ in local equilibrium, each contributing in proportion to its concentration. Carriers obey Boltzmann statistics. The V⁰ concentration, transport factors, band edges and vacancy levels are independent of doping. The interdiffusion coefficient is then D = c₀ + c₁r + c₂r² = c₀(1 + br + gr²), where cⱼ is the contribution in intrinsic material of the state with j extra electrons.

In the theorems, rr is r = n/nᵢ, the electron density divided by its intrinsic value; bs is b = c₁/c₀; gs is g = c₂/c₀. All three are positive, and log is the natural logarithm. State j carries the share fⱼ(r) = cⱼrʲ/D. The enhancement over intrinsic material (r = 1) is η = (1 + br + gr²)/(1 + b + g).
-/

open Real

namespace VacancyChargeStatesInSiGe

/-- At fixed b and g, the logarithmic slope of D/c₀ = 1 + br + gr² with respect to r is (br + 2gr²)/(1 + br + gr²). This is f₁ + 2f₂, the share of V⁻ plus twice the share of V²⁻. -/
theorem log_slope_of_interdiffusion_in_electron_density (rr bs gs : ℝ) (hrr : 0 < rr) (hbs : 0 < bs) (hgs : 0 < gs) :
    rr * deriv (fun rr ↦ log (1 + bs * rr + gs * rr ^ 2)) rr = (bs * rr + 2 * gs * rr ^ 2) / (1 + bs * rr + gs * rr ^ 2) := by
  have hder : HasDerivAt (fun rr ↦ log (1 + bs * rr + gs * rr ^ 2)) _ rr :=
    ((((hasDerivAt_id' _).const_mul bs).const_add 1).fun_add (((hasDerivAt_id' _).fun_pow 2).const_mul gs)).log (by positivity)
  rw [hder.deriv]
  ring

/-- At fixed r and g, the sensitivity ∂ln η/∂ln b equals f₁(r) − f₁(1), the share of V⁻ at r minus its share in intrinsic material. -/
theorem enhancement_sensitivity_to_singly_negative_ratio (rr bs gs : ℝ) (hrr : 0 < rr) (hbs : 0 < bs) (hgs : 0 < gs) :
    bs * deriv (fun bs ↦ log ((1 + bs * rr + gs * rr ^ 2) / (1 + bs + gs))) bs = bs * rr / (1 + bs * rr + gs * rr ^ 2) - bs / (1 + bs + gs) := by
  have hder : HasDerivAt (fun bs ↦ log ((1 + bs * rr + gs * rr ^ 2) / (1 + bs + gs))) _ bs :=
    (((((hasDerivAt_id' _).mul_const rr).const_add 1).add_const (gs * rr ^ 2)).fun_div (((hasDerivAt_id' _).const_add 1).add_const gs) (by positivity)).log (by positivity)
  rw [hder.deriv]
  field_simp

/-- At fixed r and b, the sensitivity ∂ln η/∂ln g equals f₂(r) − f₂(1), the share of V²⁻ at r minus its share in intrinsic material. -/
theorem enhancement_sensitivity_to_doubly_negative_ratio (rr bs gs : ℝ) (hrr : 0 < rr) (hbs : 0 < bs) (hgs : 0 < gs) :
    gs * deriv (fun gs ↦ log ((1 + bs * rr + gs * rr ^ 2) / (1 + bs + gs))) gs = gs * rr ^ 2 / (1 + bs * rr + gs * rr ^ 2) - gs / (1 + bs + gs) := by
  have hder : HasDerivAt (fun gs ↦ log ((1 + bs * rr + gs * rr ^ 2) / (1 + bs + gs))) _ gs :=
    ((((hasDerivAt_id' _).mul_const (rr ^ 2)).const_add (1 + bs * rr)).fun_div ((hasDerivAt_id' _).const_add (1 + bs)) (by positivity)).log (by positivity)
  rw [hder.deriv]
  field_simp

end VacancyChargeStatesInSiGe
